import Mathlib

/-!
# Dipole and quadrupole terms of the surface potential under a change of origin

The mean electrostatic potential step from a vapour to its liquid is the sum of a dipole term and a quadrupole term, with all charge grouped into neutral units. Both bulk phases are homogeneous and isotropic, and the field in the bulk vapour is zero.

In the first theorem, a unit consists of charges qs and −qs at the coordinates s1 and s2 on a line, and aa is the displacement of its origin along that line.

In the second, qs is the carbon charge of a linear point-charge CO₂ molecule, with −qs/2 on each oxygen at the distance ds from carbon. Each half molecule, one oxygen with half the carbon charge, is a unit. Its origin lies at the distance x·ds from carbon towards the oxygen. The terms are given in units of Δn/ε₀, where Δn is the number of molecules per volume in the liquid minus that in the vapour.
-/

open Real

namespace DipoleAndQuadrupoleTermsOfThe

/-- Moving the origin by aa changes the second moment of a neutral pair of charges by −2·aa times its dipole moment qs·(s1 − s2). -/
theorem second_moment_of_neutral_pair_after_origin_shift (qs s1 s2 aa : ℝ) (hqs : 0 < qs) (hs1 : 0 < s1) (hs2 : 0 < s2) (haa : 0 < aa) :
    qs * (s1 - aa) ^ 2 - qs * (s2 - aa) ^ 2 = qs * s1 ^ 2 - qs * s2 ^ 2 - 2 * aa * qs * (s1 - s2) := by
  ring

/-- For CO₂ divided into half molecules, the dipole term and the quadrupole term of the potential step add up to qs·ds²/6, in units of Δn/ε₀, for every positive x. -/
theorem dipole_term_add_quadrupole_term_eq (qs ds x : ℝ) (hqs : 0 < qs) (hds : 0 < ds) (hx : 0 < x) :
    x * qs * ds ^ 2 / 3 - 2 / 6 * (qs / 2 * (x * ds) ^ 2 - qs / 2 * ((1 - x) * ds) ^ 2) = qs * ds ^ 2 / 6 := by
  ring

end DipoleAndQuadrupoleTermsOfThe
